import Mathlib

/-!
# Carbon acceptor in GaN: occupation balance and error of the level energy

A carbon acceptor in GaN under ultraviolet light is either neutral (empty) or singly negative (filled); fs is the filled fraction. An empty acceptor is filled by electron capture at rate wn or hole emission at rate up. A filled one is emptied by hole capture at rate wp or electron emission at rate un.

The acceptor level lies at energy le = tt · ln(dv/bb) above the valence band edge. Here tt is the thermal energy kT, dv the effective density of states of the valence band, and bb the thermal hole emission rate divided by the hole capture coefficient, which is a density. The standard errors of bb and tt are vb and st; these errors are independent, and dv is taken as exact.
-/

open Real

namespace CarbonAcceptorInGanOccupationBalance

/-- If the filled fraction is the sum of the two filling rates divided by the sum of all four rates, then filling of empty acceptors balances emptying of filled ones. -/
theorem filled_fraction_balances_filling_and_emptying (wn wp un up fs : ℝ) (hwn : 0 < wn) (hwp : 0 < wp) (hun : 0 < un) (hup : 0 < up)
    (efs : fs = (wn + up) / (wn + un + wp + up)) :
    (1 - fs) * (wn + up) = fs * (wp + un) := by
  subst efs
  field_simp
  ring

/-- The first-order variance of the level energy, built from its derivatives with respect to bb and tt, equals (tt · vb/bb)² + (le · st/tt)². -/
theorem level_energy_variance_from_first_order_error_propagation (tt dv bb vb st le : ℝ) (htt : 0 < tt) (hdv : 0 < dv) (hbb : 0 < bb) (hvb : 0 < vb)
    (hst : 0 < st) (ele : le = tt * log (dv / bb)) :
    (deriv (fun bb ↦ tt * log (dv / bb)) bb * vb) ^ 2 + (deriv (fun tt ↦ tt * log (dv / bb)) tt * st) ^ 2 = (tt * vb / bb) ^ 2 + (le * st / tt) ^ 2 := by
  subst ele
  have hder1 : HasDerivAt (fun bb ↦ tt * log (dv / bb)) _ bb :=
    (((hasDerivAt_const _ dv).fun_div (hasDerivAt_id' _) (by positivity)).log (by positivity)).const_mul tt
  have hder2 : HasDerivAt (fun tt ↦ tt * log (dv / bb)) _ tt :=
    (hasDerivAt_id' _).mul_const (log (dv / bb))
  rw [hder1.deriv, hder2.deriv]
  field_simp
  ring

end CarbonAcceptorInGanOccupationBalance
